import Mathlib

/-!
# Temperature dependence of the mutual neutralisation of Cl₂⁺ and Cl⁻

Cl₂⁺ and Cl⁻ ions at a common temperature neutralise each other whenever their separation falls to a fixed capture radius. The ions move classically, each pair feels its own unscreened Coulomb attraction, and the velocities are Maxwellian. The rate coefficient is then proportional to √th · (1 + cc/(rc·th)) at fixed capture radius and reduced mass. Here th is the temperature as an energy (Boltzmann's constant times the kelvin temperature), rc is the capture radius, and cc = e²/(4πε₀), so that cc/rc is the size of the Coulomb energy at the capture radius. The symbol u is the temperature divided by this energy, th/(cc/rc). The symbol xx is the inverse ratio, cc/(rc·th), before a temperature change, and q is the factor by which the temperature is multiplied.
-/

open Real

namespace TemperatureDependenceOfTheMutualNeutralisation

/-- The derivative of √u + 1/√u, to which the rate coefficient is proportional, with respect to the reduced temperature u is (u − 1)/(2u^(3/2)). -/
theorem deriv_rate_coefficient_reduced_temperature (u : ℝ) (hu : 0 < u) :
    deriv (fun u ↦ √u + 1 / √u) u = (u - 1) / (2 * (√u) ^ 3) := by
  have hder : HasDerivAt (fun u ↦ √u + 1 / √u) _ u :=
    ((hasDerivAt_id' _).sqrt (by positivity)).fun_add ((hasDerivAt_const _ 1).fun_div ((hasDerivAt_id' _).sqrt (by positivity)) (by positivity))
  rw [hder.deriv]
  field_simp
  rw [Real.sq_sqrt (by positivity)]
  ring

/-- The factor √q · (1 + xx/q)/(1 + xx), by which the rate coefficient changes when the temperature is multiplied by q, equals (q + xx)/(√q · (1 + xx)). -/
theorem rate_coefficient_factor_on_temperature_change (q xx : ℝ) (hq : 0 < q) (hxx : 0 < xx) :
    √q * (1 + xx / q) / (1 + xx) = (q + xx) / (√q * (1 + xx)) := by
  grind

/-- At fixed capture radius and reduced mass, the logarithmic slope of the rate coefficient with respect to temperature, d ln K/d ln T, is (1 − x)/(2(1 + x)) with x = cc/(rc·th). -/
theorem log_slope_rate_coefficient_temperature (th rc cc : ℝ) (hth : 0 < th) (hrc : 0 < rc) (hcc : 0 < cc) :
    th * deriv (fun th ↦ log (√th * (1 + cc / (rc * th)))) th = (1 - cc / (rc * th)) / (2 * (1 + cc / (rc * th))) := by
  have hder : HasDerivAt (fun th ↦ log (√th * (1 + cc / (rc * th)))) _ th :=
    (((hasDerivAt_id' _).sqrt (by positivity)).fun_mul (((hasDerivAt_const _ cc).fun_div ((hasDerivAt_id' _).const_mul rc) (by positivity)).const_add 1)).log (by positivity)
  rw [hder.deriv]
  field_simp
  rw [Real.sq_sqrt (by positivity)]
  ring

end TemperatureDependenceOfTheMutualNeutralisation
